import Mathlib

/-!
# Surface etching with a catalyst produced at the surface

A solid etches at speed k times the catalyst concentration at its surface. The reaction produces the catalyst there, and it diffuses with coefficient D through a quasi-steady liquid film of mean thickness d. The net production per area is a times the surface concentration. At the flat outer edge of the film the concentration is cb. For a flat surface, the surface concentration is cflat = cb/(1 − a·d/D), and at distance z from the surface into the liquid the concentration is cflat·(1 − a·z/D).

For a shallow ripple of wavenumber q, X stands for q·coth(q·d), and the growth rate divided by the mean etch speed is taken as a·X/(D·X − a). For a very long ripple, each spot is treated as a flat film of thickness d − u, where u is the local surface height above the mean surface.
-/

open Real

namespace SurfaceEtchingWithACatalystProduced

/-- For the linear concentration profile over a flat surface, the diffusive flux away from the surface at any distance z > 0 equals the net catalyst production per area, a·cflat. -/
theorem diffusive_flux_eq_surface_production (z D a d cb cflat : ℝ) (hz : 0 < z) (hD : 0 < D) (ha : 0 < a) (hd : 0 < d) (hcb : 0 < cb)
    (hne : 1 - a * d / D ≠ 0) (ecflat : cflat = cb / (1 - a * d / D)) :
    (-D) * deriv (fun z ↦ cb / (1 - a * d / D) * (1 - a * z / D)) z = a * cflat := by
  subst ecflat
  have hder : HasDerivAt (fun z ↦ cb / (1 - a * d / D) * (1 - a * z / D)) _ z :=
    ((((hasDerivAt_id' _).const_mul a).div_const D).const_sub 1).const_mul (cb / (1 - a * d / D))
  rw [hder.deriv]
  field_simp

/-- At distance d from the flat surface, the linear concentration profile takes the outer-edge value cb. -/
theorem flat_profile_at_outer_edge (D a d cb : ℝ) (hD : 0 < D) (ha : 0 < a) (hd : 0 < d) (hcb : 0 < cb)
    (hne : 1 - a * d / D ≠ 0) :
    cb / (1 - a * d / D) * (1 - a * d / D) = cb := by
  grind

/-- With the etch speed of a flat film of thickness d − u, minus its derivative with respect to the surface height u at u = 0 is k·cflat·a/(D − a·d). -/
theorem long_wave_growth_rate_from_local_thickness (D a d k cb cflat : ℝ) (hD : 0 < D) (ha : 0 < a) (hd : 0 < d) (hk : 0 < k) (hcb : 0 < cb)
    (hne : 1 - a * d / D ≠ 0) (hne1 : 1 - a * (d - 0) / D ≠ 0) (hne2 : D - a * d ≠ 0)
    (ecflat : cflat = cb / (1 - a * d / D)) :
    (-k) * deriv (fun u ↦ cb / (1 - a * (d - u) / D)) 0 = k * cflat * a / (D - a * d) := by
  subst ecflat
  have hder : HasDerivAt (fun u ↦ cb / (1 - a * (d - u) / D)) _ 0 :=
    (hasDerivAt_const _ cb).fun_div (((((hasDerivAt_id' _).const_sub d).const_mul a).div_const D).const_sub 1) (by positivity)
  rw [hder.deriv]
  grind

end SurfaceEtchingWithACatalystProduced
